import Mathlib

/-!
# Trap capacitance and hole response in a diamond inversion channel: sensitivity to the measured capacitances

A model p-channel diamond transistor, its n-type body tied to the source, is biased in inversion. Capacitances are per area and positive: co is the insulator capacitance; xh, xt, xd are the derivatives of mobile-hole, interface-trap and depleted-donor charge with respect to surface band bending; sl is co in series with xh+xt+xd. The readings are the slow gate capacitance cl (all charges follow), the fast gate capacitance chf (traps frozen) and the slow gate-to-body capacitance cb (depletion charge alone).

The following formulas are taken as given. With S = co+xh+xt+xd, charge balance yields cl = co(1−co/S), chf = co(1−co/(S−xt)) and cb = co·xd/S. Solving gives the trap capacitance xt = co²(cl−chf)/((co−cl)(co−chf)) and the hole response K = chf(co−cl)/(co−chf)−cb, the derivative of hole charge with respect to source-to-gate voltage. Their partial derivatives are the first-order coefficients for measurement errors.
-/

open Real

namespace TrapCapacitanceAndHoleResponseIn

/-- The slow gate capacitance co(1 − co/S), with S = co + xh + xt + xd, equals the insulator capacitance in series with the parallel combination of the hole, trap and depletion capacitances. -/
theorem slow_gate_capacitance_eq_series_combination (co xh xt xd sl : ℝ) (hco : 0 < co) (hxh : 0 < xh) (hxt : 0 < xt) (hxd : 0 < xd)
    (esl : sl = 1 / (1 / co + 1 / (xh + xt + xd))) :
    co * (1 - co / (co + xh + xt + xd)) = sl := by
  subst esl
  field_simp
  ring

/-- At fixed slow and fast gate capacitances, both different from co, the derivative of the inferred trap capacitance with respect to the insulator capacitance co is chf²/(co − chf)² − cl²/(co − cl)². -/
theorem deriv_trap_capacitance_wrt_insulator_capacitance (co cl chf : ℝ) (hco : 0 < co) (hcl : 0 < cl) (hchf : 0 < chf)
    (hne : (co - cl) * (co - chf) ≠ 0) (hne1 : (co - chf) ^ 2 ≠ 0) (hne2 : (co - cl) ^ 2 ≠ 0) :
    deriv (fun co ↦ co ^ 2 * (cl - chf) / ((co - cl) * (co - chf))) co = chf ^ 2 / (co - chf) ^ 2 - cl ^ 2 / (co - cl) ^ 2 := by
  have hder : HasDerivAt (fun co ↦ co ^ 2 * (cl - chf) / ((co - cl) * (co - chf))) _ co :=
    (((hasDerivAt_id' _).fun_pow 2).mul_const (cl - chf)).fun_div (((hasDerivAt_id' _).sub_const cl).fun_mul ((hasDerivAt_id' _).sub_const chf)) hne
  rw [hder.deriv]
  grind

/-- At fixed co, chf and cb, with co ≠ chf, the derivative of the inferred hole response K with respect to the slow gate capacitance cl is −chf/(co − chf). -/
theorem deriv_hole_response_wrt_slow_gate_capacitance (co cl chf cb : ℝ) (hco : 0 < co) (hcl : 0 < cl) (hchf : 0 < chf) (hcb : 0 < cb)
    (hne : co - chf ≠ 0) :
    deriv (fun cl ↦ chf * (co - cl) / (co - chf) - cb) cl = (-chf) / (co - chf) := by
  have hder : HasDerivAt (fun cl ↦ chf * (co - cl) / (co - chf) - cb) _ cl :=
    ((((hasDerivAt_id' _).const_sub co).const_mul chf).div_const (co - chf)).sub_const cb
  rw [hder.deriv]
  ring

/-- At fixed co, cl and cb, with co ≠ chf, the derivative of the inferred hole response K with respect to the fast gate capacitance chf is co(co − cl)/(co − chf)². -/
theorem deriv_hole_response_wrt_fast_gate_capacitance (co cl chf cb : ℝ) (hco : 0 < co) (hcl : 0 < cl) (hchf : 0 < chf) (hcb : 0 < cb)
    (hne : co - chf ≠ 0) (hne1 : (co - chf) ^ 2 ≠ 0) :
    deriv (fun chf ↦ chf * (co - cl) / (co - chf) - cb) chf = co * (co - cl) / (co - chf) ^ 2 := by
  have hder : HasDerivAt (fun chf ↦ chf * (co - cl) / (co - chf) - cb) _ chf :=
    (((hasDerivAt_id' _).mul_const (co - cl)).fun_div ((hasDerivAt_id' _).const_sub co) hne).sub_const cb
  rw [hder.deriv]
  ring

/-- At fixed cl, chf and cb, with co ≠ chf, the derivative of the inferred hole response K with respect to the insulator capacitance co is chf(cl − chf)/(co − chf)². -/
theorem deriv_hole_response_wrt_insulator_capacitance (co cl chf cb : ℝ) (hco : 0 < co) (hcl : 0 < cl) (hchf : 0 < chf) (hcb : 0 < cb)
    (hne : co - chf ≠ 0) (hne1 : (co - chf) ^ 2 ≠ 0) :
    deriv (fun co ↦ chf * (co - cl) / (co - chf) - cb) co = chf * (cl - chf) / (co - chf) ^ 2 := by
  have hder : HasDerivAt (fun co ↦ chf * (co - cl) / (co - chf) - cb) _ co :=
    ((((hasDerivAt_id' _).sub_const cl).const_mul chf).fun_div ((hasDerivAt_id' _).sub_const chf) hne).sub_const cb
  rw [hder.deriv]
  ring

end TrapCapacitanceAndHoleResponseIn
